import Mathlib

/-!
# Random chain scission in a polymer resist

Exposure of a polymer resist cuts its linear chains at random. Each cut breaks one backbone bond and turns one molecule into two, without crosslinking, recombination or loss of mass. All breakable bonds are cut independently and with the same probability, and q is the probability that a bond stays intact. The amount of cuts, in moles per mass of resist, is k. The number-average molar mass is M1 before the exposure and M1 / (1 + k·M1) after it. The weight-average molar mass is taken in the limit of chains with many repeat units.
-/

open Real

namespace RandomChainScissionInAPolymer

/-- For a chain of three repeat units, the expected sum of squared fragment lengths, listed by outcomes with no, one and two cuts, equals the expected number of ordered pairs of units that are still connected, 3 + 2·(2q + q²). -/
theorem mean_squared_fragment_lengths_eq_connected_pairs_three_units (q : ℝ) (hq : 0 < q) :
    9 * q ^ 2 + 10 * (1 - q) * q + 3 * (1 - q) ^ 2 = 3 + 2 * (2 * q + q ^ 2) := by
  ring

/-- At fixed k, the derivative of the logarithm of the final number-average molar mass with respect to ln M1 is 1 / (1 + k·M1). -/
theorem relative_sensitivity_of_number_average_to_starting_value (k M1 : ℝ) (hk : 0 < k) (hM1 : 0 < M1) :
    M1 * deriv (fun M1 ↦ log (M1 / (1 + k * M1))) M1 = 1 / (1 + k * M1) := by
  have hder : HasDerivAt (fun M1 ↦ log (M1 / (1 + k * M1))) _ M1 :=
    ((hasDerivAt_id' _).fun_div (((hasDerivAt_id' _).const_mul k).const_add 1) (by positivity)).log (by positivity)
  rw [hder.deriv]
  field_simp
  ring

/-- For starting chains with exponentially distributed molar masses M, where exp(−k·M) has the mean 1 / (1 + k·M1), the formula for the final weight average reduces to 2·M1 / (1 + k·M1), twice the final number average. -/
theorem weight_average_for_exponential_start_eq_twice_number_average (k M1 : ℝ) (hk : 0 < k) (hM1 : 0 < M1) :
    2 / k * (1 - (1 - 1 / (1 + k * M1)) / (k * M1)) = 2 * M1 / (1 + k * M1) := by
  field_simp
  ring

end RandomChainScissionInAPolymer
